import Mathlib

/-!
# Inhibitor coverage in cyclic deposition with repeated dosing

A surface has a fixed number of inhibitor sites, each holding at most one molecule; coverage is the occupied share. Every cycle starts with an inhibitor dose, followed by a precursor pulse and a coreactant pulse with purges. During the dose, inhibitor adsorbs at a rate proportional to the empty share and none leaves. Afterwards each molecule is lost at a rate independent of coverage and of its age. Emptied sites are open again at the next dose, and all cycles run alike.

In the dose theorem, x is the time since the dose began, bs the coverage at its start and w0 the uptake rate constant. In the loss theorem, rs is the surviving fraction from the end of the dose to the start of the coreactant pulse, and bs that from there to the next dose. In the steady-state theorems, fs is the fraction of empty sites filled by a dose, rs the surviving fraction over the whole rest of the cycle, and asym the steady coverage just after a dose.
-/

open Real

namespace InhibitorCoverageInCyclicDepositionWith

/-- The coverage 1 − (1 − bs)·exp(−w0·x) during a dose has a time derivative equal to w0 times the empty share. -/
theorem dose_coverage_satisfies_uptake_rate_law (x bs w0 : ℝ) (hx : 0 < x) (hbs : 0 < bs) (hw0 : 0 < w0) :
    deriv (fun x ↦ 1 - (1 - bs) * exp ((-w0) * x)) x = w0 * (1 - (1 - (1 - bs) * exp ((-w0) * x))) := by
  have hder : HasDerivAt (fun x ↦ 1 - (1 - bs) * exp ((-w0) * x)) _ x :=
    (((hasDerivAt_id' _).const_mul (-w0)).exp.const_mul (1 - bs)).const_sub 1
  rw [hder.deriv]
  ring

/-- With survival rs·bs over the two stages, the total lost fraction is the sum of the lost fractions of the stages minus their product. -/
theorem lost_fraction_from_two_stage_survival (rs bs : ℝ) (hrs : 0 < rs) (hbs : 0 < bs) :
    1 - rs * bs = 1 - rs + (1 - bs) - (1 - rs) * (1 - bs) := by
  ring

/-- At the steady coverage fs/(1 − (1 − fs)·rs), the share of all sites filled by a dose equals the share that loses its inhibitor during the rest of the cycle. -/
theorem steady_uptake_equals_loss (fs rs asym : ℝ) (hfs : 0 < fs) (hrs : 0 < rs) (hne : 1 - (1 - fs) * rs ≠ 0)
    (easym : asym = fs / (1 - (1 - fs) * rs)) :
    fs * (1 - rs * asym) = (1 - rs) * asym := by
  subst easym
  grind

/-- The derivative of the steady coverage just after a dose with respect to the filled fraction fs, at fixed survival rs, is (1 − rs)/(1 − rs + fs·rs)². -/
theorem deriv_steady_coverage_wrt_filled_fraction (fs rs : ℝ) (hfs : 0 < fs) (hrs : 0 < rs) (hne : 1 - (1 - fs) * rs ≠ 0)
    (hne1 : (1 - rs + fs * rs) ^ 2 ≠ 0) :
    deriv (fun fs ↦ fs / (1 - (1 - fs) * rs)) fs = (1 - rs) / (1 - rs + fs * rs) ^ 2 := by
  have hder : HasDerivAt (fun fs ↦ fs / (1 - (1 - fs) * rs)) _ fs :=
    (hasDerivAt_id' _).fun_div ((((hasDerivAt_id' _).const_sub 1).mul_const rs).const_sub 1) hne
  rw [hder.deriv]
  ring

end InhibitorCoverageInCyclicDepositionWith
